import Mathlib

/-!
# Tetrahedron statistics of silicon oxynitride separating into oxide and nitride

In fully bonded silicon oxynitride SiOₓNᵧ, every Si atom has four bonds, each to O or N, forming a tetrahedron SiOₖN₄₋ₖ. Here q = x/2 is the overall fraction of bonds that lead to oxygen. The sample consists of two large regions, each randomly bonded within itself, with negligible boundaries. They hold the fractions q and 1 − q of the Si atoms and have local oxygen bond fractions q₁ = q + s(1 − q) and q₂ = q(1 − s). The separation parameter s runs from 0 (uniform network) to 1 (pure SiO₂ and Si₃N₄). Within region j, k is taken to be binomial, with generating function (1 + qⱼ(z − 1))⁴, in which the coefficient of zᵏ is the fraction of SiOₖN₄₋ₖ tetrahedra. The theorems are algebraic identities, stated for positive q, s and z.
-/

open Real

namespace TetrahedronStatisticsOfSiliconOxynitrideSeparating

/-- At complete separation, s = 1, the silicon-weighted sum of the two regions' binomial generating functions equals 1 − q + qz⁴. This is the generating function of a fraction 1 − q of SiN₄, a fraction q of SiO₄ and no mixed tetrahedra. -/
theorem generating_function_at_complete_separation (q z : ℝ) (hq : 0 < q) (hz : 0 < z) :
    q * (1 + (q + 1 * (1 - q)) * (z - 1)) ^ 4 + (1 - q) * (1 + q * (1 - 1) * (z - 1)) ^ 4 = 1 - q + q * z ^ 4 := by
  ring

/-- The silicon-weighted mean of the two local oxygen bond fractions equals the overall fraction q, independently of the separation parameter s. -/
theorem mean_local_oxygen_bond_fraction_eq_overall (q s : ℝ) (hq : 0 < q) (hs : 0 < s) :
    q * (q + s * (1 - q)) + (1 - q) * q * (1 - s) = q := by
  ring

/-- The silicon-weighted variance of the two local oxygen bond fractions, written as their mean square minus q², equals s²q(1 − q). -/
theorem variance_of_local_oxygen_bond_fraction (q s : ℝ) (hq : 0 < q) (hs : 0 < s) :
    q * (q + s * (1 - q)) ^ 2 + (1 - q) * (q * (1 - s)) ^ 2 - q ^ 2 = s ^ 2 * q * (1 - q) := by
  ring

end TetrahedronStatisticsOfSiliconOxynitrideSeparating
